import Mathlib

/-!
# Surface recombination through a single interface level

Electrons and holes recombine at a semiconductor surface through a single interface level in steady state. The emission coefficients follow from detailed balance in equilibrium and are kept under injection. The electron and hole densities at the surface are nS and pS. The densities n1 and p1 are the values that nS and pS would take in equilibrium with the Fermi level at the interface level. The parameters Sn and Sp are the capture cross sections for electrons and holes, each multiplied by the thermal velocity and the number of interface states per area. The probability that an interface state holds an electron is fo, and UU is the net recombination rate per area and time. Both are given as closed expressions in the densities and the capture parameters.
-/

open Real

namespace SurfaceRecombinationThroughASingleInterface

/-- With the occupation fo, the rate of electron capture by the interface level minus the rate of electron emission equals the recombination rate UU. -/
theorem net_electron_capture_eq_recombination_rate (nS pS n1 p1 Sn Sp UU fo : ℝ) (hnS : 0 < nS) (hpS : 0 < pS) (hn1 : 0 < n1) (hp1 : 0 < p1)
    (hSn : 0 < Sn) (hSp : 0 < Sp)
    (eUU : UU = (nS * pS - n1 * p1) / ((nS + n1) / Sp + (pS + p1) / Sn))
    (efo : fo = (Sn * nS + Sp * p1) / (Sn * (nS + n1) + Sp * (pS + p1))) :
    Sn * (nS * (1 - fo) - n1 * fo) = UU := by
  subst efo eUU
  field_simp
  ring

/-- With the same occupation fo, the rate of hole capture by the interface level minus the rate of hole emission also equals UU. -/
theorem net_hole_capture_eq_recombination_rate (nS pS n1 p1 Sn Sp UU fo : ℝ) (hnS : 0 < nS) (hpS : 0 < pS) (hn1 : 0 < n1) (hp1 : 0 < p1)
    (hSn : 0 < Sn) (hSp : 0 < Sp)
    (eUU : UU = (nS * pS - n1 * p1) / ((nS + n1) / Sp + (pS + p1) / Sn))
    (efo : fo = (Sn * nS + Sp * p1) / (Sn * (nS + n1) + Sp * (pS + p1))) :
    Sp * (pS * fo - p1 * (1 - fo)) = UU := by
  subst efo eUU
  field_simp
  ring

end SurfaceRecombinationThroughASingleInterface
